import Mathlib

/-!
# Contact hyperfine levels and spin–rotation mixing in a ²Σ molecule

A ²Σ molecule has electron spin S = 1/2, one nuclear spin I and rotational angular momentum N. With z along the bond, energies divided by h and couplings between different N dropped, H = γ N·S + b I·S + c I_z S_z. In the theorems, bq is the Fermi-contact constant b_F = b + c/3, cq the anisotropic hyperfine constant c, gq the spin–rotation constant γ, and Iq, Nq the quantum numbers I, N; all are assumed positive.

Taken as given: the contact term b_F I·S has energies E(G) = (b_F/2)[G(G+1) − I(I+1) − 3/4], with total spin G = I ± 1/2. For I = 1/2 and N ≥ 1, the two states with total angular momentum F = N have matrix elements, indexed by G, H₁₁ = b_F/4 + c/6 − γ/2, H₀₀ = −3b_F/4, H₁₀ = (γ/2)√[N(N+1)].
-/

open Real

namespace ContactHyperfineLevelsAndSpinRotation

/-- For total spin G = I + 1/2, the contact energy E(G) equals b_F I/2. -/
theorem contact_energy_of_upper_level (bq Iq : ℝ) (hbq : 0 < bq) (hIq : 0 < Iq) :
    bq / 2 * ((Iq + 1 / 2) * (Iq + 3 / 2) - Iq * (Iq + 1) - 3 / 4) = bq * Iq / 2 := by
  ring

/-- For total spin G = I − 1/2, the contact energy E(G) equals −b_F(I + 1)/2. -/
theorem contact_energy_of_lower_level (bq Iq : ℝ) (hbq : 0 < bq) (hIq : 0 < Iq) :
    bq / 2 * ((Iq - 1 / 2) * (Iq + 1 / 2) - Iq * (Iq + 1) - 3 / 4) = (-bq) * (Iq + 1) / 2 := by
  ring

/-- For I = 1/2, the expression (H₁₁ − H₀₀)² + 4H₁₀² for the squared separation of the two F = N levels equals D² − Dγ + γ²(N + 1/2)², where D = b_F + c/6. -/
theorem squared_separation_of_levels_with_f_eq_n (bq cq gq Nq : ℝ) (hbq : 0 < bq) (hcq : 0 < cq) (hgq : 0 < gq) (hNq : 0 < Nq) :
    (bq / 4 + cq / 6 - gq / 2 + 3 * bq / 4) ^ 2 + gq ^ 2 * Nq * (Nq + 1) = (bq + cq / 6) ^ 2 - (bq + cq / 6) * gq + gq ^ 2 * (Nq + 1 / 2) ^ 2 := by
  ring

end ContactHyperfineLevelsAndSpinRotation
